import Mathlib

/-!
# The ratio f′/f″ for the Fowler function of internal photoemission

Light absorbed in the metal of a metal–semiconductor contact excites holes over a Schottky barrier of height Φ. Near threshold, the yield at photon energy hν and temperature T is proportional to f(x)/hν, where x = (hν − Φ)/(k_B T), k_B is Boltzmann's constant, and f(x) = ∫₀^∞ u du/(1 + exp(u − x)) is the Fowler function. Its derivative f′(x) = log(1 + exp x), with log the natural logarithm, is taken as given; the derivative of this expression with respect to x is f″(x). The variable z stands for exp x. The theorems compute the ratio f′/f″ and its derivative with respect to z. These are calculus steps in showing that yields read at two photon energies fix the barrier height uniquely.
-/

open Real

namespace TheRatioFFForThe

/-- Where f″(x) is nonzero, the ratio of f′(x) = log(1 + exp x) to its derivative f″(x) equals (1 + exp x) log(1 + exp x)/exp x. -/
theorem fowler_first_over_second_derivative_eq (x : ℝ) (hne : deriv (fun x ↦ log (1 + exp x)) x ≠ 0) :
    log (1 + exp x) / deriv (fun x ↦ log (1 + exp x)) x = (1 + exp x) * log (1 + exp x) / exp x := by
  have hder : HasDerivAt (fun x ↦ log (1 + exp x)) _ x :=
    ((hasDerivAt_id' _).exp.const_add 1).log (by positivity)
  rw [hder.deriv]
  field_simp

/-- For z > 0, the expression (1 + z) log(1 + z)/z, which is f′/f″ written in z = exp x, has the derivative (z − log(1 + z))/z² with respect to z. -/
theorem fowler_derivative_ratio_deriv_in_z (z : ℝ) (hz : 0 < z) :
    deriv (fun z ↦ (1 + z) * log (1 + z) / z) z = (z - log (1 + z)) / z ^ 2 := by
  have hder : HasDerivAt (fun z ↦ (1 + z) * log (1 + z) / z) _ z :=
    (((hasDerivAt_id' _).const_add 1).fun_mul (((hasDerivAt_id' _).const_add 1).log (by positivity))).fun_div (hasDerivAt_id' _) (by positivity)
  rw [hder.deriv]
  field_simp
  ring

end TheRatioFFForThe
